import Mathlib

/-!
# Antiderivatives for the potential of a point charge and its image in a metal

A grounded perfect conductor fills z < 0, and a semiconductor with uniform permittivity ε and no mobile carriers fills z > 0. A defect of charge q lies at a uniformly random position in a disc in the plane z = d > 0; its image −q lies at z = −d. The potential is observed on the disc's axis at depth z > d.

In the theorems, u is the squared lateral distance of the defect from the axis, aa = z − d is the vertical distance from the observation point to the defect, and bb = z + d is that to the image. The potential is q/(4πε) times the difference of inverse distances 1/√(u + aa²) − 1/√(u + bb²). Its mean and mean square over the disc are proportional to the integrals over u of this difference and of its square.
-/

open Real

namespace AntiderivativesForThePotentialOfA

/-- For positive u, aa and bb, the derivative with respect to u of 2(√(u + aa²) − √(u + bb²)) equals the inverse distance to the defect minus the inverse distance to its image. -/
theorem antiderivative_of_inverse_distance_difference (u aa bb : ℝ) (hu : 0 < u) (haa : 0 < aa) (hbb : 0 < bb) :
    deriv (fun u ↦ 2 * (√(u + aa ^ 2) - √(u + bb ^ 2))) u = 1 / √(u + aa ^ 2) - 1 / √(u + bb ^ 2) := by
  have hder : HasDerivAt (fun u ↦ 2 * (√(u + aa ^ 2) - √(u + bb ^ 2))) _ u :=
    ((((hasDerivAt_id' _).add_const (aa ^ 2)).sqrt (by positivity)).fun_sub (((hasDerivAt_id' _).add_const (bb ^ 2)).sqrt (by positivity))).const_mul 2
  rw [hder.deriv]
  ring

/-- For positive u, aa and bb, let p_a = √(u + aa²) and p_b = √(u + bb²) be the distances to the defect and to its image. The derivative with respect to u of −2 ln[(p_a + p_b)²/(4 p_a p_b)] equals (1/p_a − 1/p_b)². -/
theorem antiderivative_of_squared_inverse_distance_difference (u aa bb : ℝ) (hu : 0 < u) (haa : 0 < aa) (hbb : 0 < bb) :
    deriv (fun u ↦ (-2) * log ((√(u + aa ^ 2) + √(u + bb ^ 2)) ^ 2 / (4 * √(u + aa ^ 2) * √(u + bb ^ 2)))) u = (1 / √(u + aa ^ 2) - 1 / √(u + bb ^ 2)) ^ 2 := by
  have hder : HasDerivAt (fun u ↦ (-2) * log ((√(u + aa ^ 2) + √(u + bb ^ 2)) ^ 2 / (4 * √(u + aa ^ 2) * √(u + bb ^ 2)))) _ u :=
    (((((((hasDerivAt_id' _).add_const (aa ^ 2)).sqrt (by positivity)).fun_add (((hasDerivAt_id' _).add_const (bb ^ 2)).sqrt (by positivity))).fun_pow 2).fun_div (((((hasDerivAt_id' _).add_const (aa ^ 2)).sqrt (by positivity)).const_mul 4).fun_mul (((hasDerivAt_id' _).add_const (bb ^ 2)).sqrt (by positivity))) (by positivity)).log (by positivity)).const_mul (-2)
  rw [hder.deriv]
  field_simp
  ring

end AntiderivativesForThePotentialOfA
